import Mathlib

/-!
# Polarizability of a Be model with and without the orbital–configuration block of the MCSCF response metric

Beryllium is modelled by two electrons in the 2s and 2p orbitals outside a frozen core, with all singlet configurations kept. In atomic units, Om is the excitation energy Ω from the ground state |0⟩ to the ¹P state |P⟩, ms is the transition dipole moment μ = ⟨P|ẑ|0⟩ (ẑ sums the electrons' z coordinates), and w is the angular frequency ω of the perturbing field.

MCSCF linear response, keeping both the 2s→2p orbital rotation and the state transfer |P⟩⟨0|, gives two results. With the full metric, the correct polarizability is fR = 2Ωμ²/(Ω² − ω²). With the metric's orbital–configuration block wrongly set to zero, the wrong polarizability is fW = 8Ωμ²/(4Ω² − ω²).

The theorems take these two formulas as premises and compare them algebraically. Ω and μ are positive, ω is positive except in the static cases, and all denominators are nonzero.
-/

open Real

namespace PolarizabilityOfABeModelWith

/-- At zero frequency, the wrong polarizability 8Ωμ²/(4Ω² − ω²) equals 2μ²/Ω. -/
theorem wrong_static_polarizability (Om ms : ℝ) (hOm : 0 < Om) (hms : 0 < ms) (hne : 4 * Om ^ 2 - 0 ^ 2 ≠ 0) :
    8 * Om * ms ^ 2 / (4 * Om ^ 2 - 0 ^ 2) = 2 * ms ^ 2 / Om := by
  field_simp
  ring

/-- At zero frequency, the correct polarizability 2Ωμ²/(Ω² − ω²) also equals 2μ²/Ω. -/
theorem correct_static_polarizability (Om ms : ℝ) (hOm : 0 < Om) (hms : 0 < ms) (hne : Om ^ 2 - 0 ^ 2 ≠ 0) :
    2 * Om * ms ^ 2 / (Om ^ 2 - 0 ^ 2) = 2 * ms ^ 2 / Om := by
  field_simp
  ring

/-- The wrong polarizability at frequency ω equals the correct polarizability formula evaluated at ω/2. -/
theorem wrong_polarizability_eq_correct_at_half_frequency (Om w ms fW : ℝ) (hOm : 0 < Om) (hw : 0 < w) (hms : 0 < ms)
    (hne : 4 * Om ^ 2 - w ^ 2 ≠ 0) (hne1 : Om ^ 2 - (w / 2) ^ 2 ≠ 0)
    (efW : fW = 8 * Om * ms ^ 2 / (4 * Om ^ 2 - w ^ 2)) :
    fW = 2 * Om * ms ^ 2 / (Om ^ 2 - (w / 2) ^ 2) := by
  subst efW
  field_simp
  ring

/-- Away from the poles at ω = Ω and ω = 2Ω, the relative error fW/fR − 1 of the wrong polarizability is −3ω²/(4Ω² − ω²). -/
theorem relative_error_of_wrong_polarizability (Om w ms fR fW : ℝ) (hOm : 0 < Om) (hw : 0 < w) (hms : 0 < ms) (hne : Om ^ 2 - w ^ 2 ≠ 0)
    (hne1 : 4 * Om ^ 2 - w ^ 2 ≠ 0) (hne2 : fR ≠ 0)
    (efR : fR = 2 * Om * ms ^ 2 / (Om ^ 2 - w ^ 2))
    (efW : fW = 8 * Om * ms ^ 2 / (4 * Om ^ 2 - w ^ 2)) :
    fW / fR - 1 = (-3) * w ^ 2 / (4 * Om ^ 2 - w ^ 2) := by
  subst efW efR
  grind

end PolarizabilityOfABeModelWith
